# Away from $E=\pm V_2$, the eigenvalues of $4V_1P+V_2B$ are fixed by $PB$ on the range of $P$

A: Let $P$ be a Hermitian projector, $B$ a Hermitian involution ($B^2=1$), and $H=4V_1P+V_2B$ with $V_1,V_2$ real and nonzero. If $E^2\neq V_2^2$, then $E$ is an eigenvalue of $H$ exactly when
$$\mu=\frac{E^2-4V_1E-V_2^2}{4V_1V_2}$$
is an eigenvalue of $PB$ acting on the range of $P$. Moreover, every eigenvalue of $H$ satisfies $|E-2V_1|\ge 2|V_1|-|V_2|$.

Q: That is algebra. Where is the tetrahedral solid?

A: Put four hybrids on each atom, with all hybrids orthonormal and each one in exactly one bond, so that there are no dangling bonds. $P$ replaces the four amplitudes on an atom by their average, and $B$ exchanges the two hybrids that share a bond. Then $V_1$ couples hybrids on the same atom, with a diagonal term that fixes the zero of energy, and $V_2$ couples the two hybrids of a bond. The range of $P$ has one state per atom. So in this non-interacting, two-parameter model, the levels away from $\pm V_2$ follow from a problem a quarter of the size.

Q: Show me the reduction by hand.

A: Start from $4V_1P\psi+V_2B\psi=E\psi$ with $\psi\neq0$. Applying $P$, and separately $PB$, gives
$$4V_1P\psi+V_2PB\psi=EP\psi,\qquad 4V_1PBP\psi+V_2P\psi=EPB\psi.$$
Add $E$ times the first to $V_2$ times the second. The terms in $PB\psi$ cancel, leaving
$$4V_1V_2\,PB(P\psi)=(E^2-4V_1E-V_2^2)\,P\psi.$$
So $P\psi$ is the required eigenvector, provided it is nonzero. If $P\psi=0$, then $V_2B\psi=E\psi$, and applying $B$ gives $V_2\psi=EB\psi$. Hence $E^2\psi=EV_2B\psi=V_2^2\psi$, which contradicts $E^2\neq V_2^2$.

Conversely, let $\varphi\neq0$ satisfy $P\varphi=\varphi$ and $PB\varphi=\mu\varphi$, and set $\psi=E\varphi+V_2B\varphi$. Then
$$H\psi=(4V_1E+4V_1V_2\mu+V_2^2)\varphi+EV_2B\varphi=E^2\varphi+EV_2B\varphi=E\psi.$$
If $\psi$ vanished, so would $4V_1P\psi=(4V_1E+4V_1V_2\mu)\varphi=(E^2-V_2^2)\varphi$, which is impossible.

Q: And the bound?

A: Write $H-2V_1=2V_1(2P-1)+V_2B$. Both $2P-1$ and $B$ are Hermitian involutions, so they preserve norms. For an eigenvector $\psi$,
$$2|V_1|\,\|\psi\|=\|(E-2V_1)\psi-V_2B\psi\|\le\big(|E-2V_1|+|V_2|\big)\|\psi\|.$$
Divide by $\|\psi\|$.

Q: Now the formal version. What space does it live on?

A: `F` is any complex inner product space, including $\mathbb C^n$.

In Lean 4 with Mathlib:

```lean
import Mathlib

open Module.End

namespace TetrahedralTightBinding

noncomputable section

variable {F : Type*} [NormedAddCommGroup F] [InnerProductSpace ℂ F]
```

The Hamiltonian is a linear map on `F`, with real couplings. They are plain constants: no dependence on bond length is built in.

```lean
/-- The tight-binding Hamiltonian `H = 4 V₁ P + V₂ B`, with on-site coupling `V₁` and
bond coupling `V₂`. -/
def hamiltonian (P B : F →ₗ[ℂ] F) (V₁ V₂ : ℝ) : F →ₗ[ℂ] F :=
  (4 * (V₁ : ℂ)) • P + (V₂ : ℂ) • B
```

Q: "$PB$ on the range of $P$" is often written loosely. Is it a real operator here?

A: Yes. `bondOnRange` takes a vector in the range, applies `B`, and projects back into the range.

```lean
/-- The operator `P B` acting on the range of `P`. -/
def bondOnRange (P B : F →ₗ[ℂ] F) : LinearMap.range P →ₗ[ℂ] LinearMap.range P :=
  P.rangeRestrict ∘ₗ B ∘ₗ (LinearMap.range P).subtype
```

The next lemma turns its eigenvalues into the vectors $\varphi$ I used above. An eigenvector in the subspace is viewed as a vector of `F`, and conversely $P\varphi=\varphi$ places $\varphi$ in the range.

```lean
/-- For idempotent `P`, the number `μ` is an eigenvalue of `P B` on the range of `P` exactly when
some nonzero `φ` satisfies `P φ = φ` and `P B φ = μ φ`. -/
theorem bondOnRange_eigenvalue_iff {P B : F →ₗ[ℂ] F} (hP : ∀ x, P (P x) = P x) (μ : ℂ) :
    HasEigenvalue (bondOnRange P B) μ ↔ ∃ φ, φ ≠ 0 ∧ P φ = φ ∧ P (B φ) = μ • φ := by
  constructor
  · intro h
    obtain ⟨v, hv⟩ := h.exists_hasEigenvector
    obtain ⟨x, hx⟩ := LinearMap.mem_range.mp v.2
    exact ⟨v, fun h0 => hv.2 (Subtype.ext h0), by rw [← hx, hP],
      congrArg Subtype.val hv.apply_eq_smul⟩
  · rintro ⟨φ, h0, h1, h2⟩
    exact hasEigenvalue_of_hasEigenvector (x := ⟨φ, LinearMap.mem_range.mpr ⟨φ, h1⟩⟩)
      ⟨mem_eigenspace_iff.mpr (Subtype.ext h2), fun h => h0 (congrArg Subtype.val h)⟩
```

Q: Does the main equivalence say what you said?

A: It says slightly more. `hP` and `hB` state $P^2=P$ and $B^2=1$ vector by vector; Hermiticity is not assumed, and `E` may be complex. `HasEigenvalue` means that a nonzero eigenvector exists.

In the proof, `e1`, `e2` and `e3` are the eigenvalue equation after applying $P$, $B$ and $PB$. The first `key` is the elimination of $PB\psi$, and `linear_combination` carries the same multipliers $V_2$ and $E$. The second half supplies $E\varphi+V_2B\varphi$ as the eigenvector.

```lean
/-- Let `P` be idempotent, `B` an involution, and `V₁`, `V₂` nonzero. An energy `E` with
`E² ≠ V₂²` is an eigenvalue of `H` exactly when `(E² - 4 V₁ E - V₂²) / (4 V₁ V₂)` is an
eigenvalue of `P B` on the range of `P`. -/
theorem eigenvalue_iff {P B : F →ₗ[ℂ] F} (hP : ∀ x, P (P x) = P x) (hB : ∀ x, B (B x) = x)
    {V₁ V₂ : ℝ} (h₁ : V₁ ≠ 0) (h₂ : V₂ ≠ 0) {E : ℂ} (hE : E ^ 2 ≠ (V₂ : ℂ) ^ 2) :
    HasEigenvalue (hamiltonian P B V₁ V₂) E ↔
      HasEigenvalue (bondOnRange P B) ((E ^ 2 - 4 * V₁ * E - V₂ ^ 2) / (4 * V₁ * V₂)) := by
  have c₁ : (V₁ : ℂ) ≠ 0 := by exact_mod_cast h₁
  have c₂ : (V₂ : ℂ) ≠ 0 := by exact_mod_cast h₂
  have hden : 4 * (V₁ : ℂ) * V₂ ≠ 0 := mul_ne_zero (mul_ne_zero (by norm_num) c₁) c₂
  have hE' : E ^ 2 - (V₂ : ℂ) ^ 2 ≠ 0 := sub_ne_zero.mpr hE
  rw [bondOnRange_eigenvalue_iff hP]
  constructor
  · intro h
    obtain ⟨ψ, hv⟩ := h.exists_hasEigenvector
    have hψ : (4 * (V₁ : ℂ)) • P ψ + (V₂ : ℂ) • B ψ = E • ψ := hv.apply_eq_smul
    -- project the eigenvalue equation, directly and after applying `B`
    have e1 := congrArg P hψ
    have e2 := congrArg B hψ
    have e3 := congrArg (fun x => P (B x)) hψ
    simp only [map_add, map_smul, hP, hB] at e1 e2 e3
    refine ⟨P ψ, fun h0 => hv.2 ?_, hP ψ, ?_⟩
    · rw [h0] at hψ e2
      simp only [map_zero, smul_zero, zero_add] at hψ e2
      have hz : (E ^ 2 - (V₂ : ℂ) ^ 2) • ψ = 0 := by
        linear_combination (norm := module) (-E) • hψ - (V₂ : ℂ) • e2
      exact (smul_eq_zero.mp hz).resolve_left hE'
    · have key : (4 * (V₁ : ℂ) * V₂) • P (B (P ψ))
          = (E ^ 2 - 4 * V₁ * E - V₂ ^ 2) • P ψ := by
        linear_combination (norm := module) (V₂ : ℂ) • e3 + E • e1
      rw [div_eq_inv_mul, mul_smul, ← key, inv_smul_smul₀ hden]
  · rintro ⟨φ, h0, hφ, hμ⟩
    have key : (4 * (V₁ : ℂ) * V₂) • P (B φ) = (E ^ 2 - 4 * V₁ * E - V₂ ^ 2) • φ := by
      have hc : 4 * (V₁ : ℂ) * V₂ * ((E ^ 2 - 4 * V₁ * E - V₂ ^ 2) / (4 * V₁ * V₂))
          = E ^ 2 - 4 * V₁ * E - V₂ ^ 2 := by field_simp
      rw [hμ, smul_smul, hc]
    -- the eigenvector of `H` is rebuilt from its projection
    refine hasEigenvalue_of_hasEigenvector (x := E • φ + (V₂ : ℂ) • B φ)
      ⟨mem_eigenspace_iff.mpr ?_, fun hz => h0 ?_⟩
    · change (4 * (V₁ : ℂ)) • P (E • φ + (V₂ : ℂ) • B φ)
        + (V₂ : ℂ) • B (E • φ + (V₂ : ℂ) • B φ) = E • (E • φ + (V₂ : ℂ) • B φ)
      simp only [map_add, map_smul, hφ, hB]
      linear_combination (norm := module) key
    · have e := congrArg P hz
      simp only [map_add, map_smul, hφ, map_zero] at e
      have hz' : (E ^ 2 - (V₂ : ℂ) ^ 2) • φ = 0 := by
        linear_combination (norm := module) (4 * (V₁ : ℂ)) • e - key
      exact (smul_eq_zero.mp hz').resolve_left hE'
```

Q: Do you need to exclude $E=\pm V_2$?

A: The equivalence can fail there. On $\mathbb C$, take $P=0$, $B=1$ and $V_1=V_2=1$. Then $H=1$ has the eigenvalue $E=1=V_2$, but the range of $P$ is zero and carries no eigenvalue at all. Physically, states with no component in the range of $P$ can sit at $\pm V_2$, and the reduced problem cannot see them.

Q: Where does Hermiticity enter?

A: In the norms. `IsSymmetric` says $\langle Bx,y\rangle=\langle x,By\rangle$, so $\langle Bx,Bx\rangle=\langle x,B^2x\rangle=\langle x,x\rangle$.

```lean
/-- A Hermitian involution preserves the norm of every state. -/
theorem norm_involution {B : F →ₗ[ℂ] F} (hB : ∀ x, B (B x) = x) (sB : B.IsSymmetric) (x : F) :
    ‖B x‖ = ‖x‖ := by
  have h : inner ℂ (B x) (B x) = inner ℂ x x := (sB x (B x)).trans (by rw [hB])
  have h2 : ‖B x‖ ^ 2 = ‖x‖ ^ 2 := by
    rw [← inner_self_eq_norm_sq (𝕜 := ℂ) (B x), ← inner_self_eq_norm_sq (𝕜 := ℂ) x, h]
  exact (sq_eq_sq₀ (norm_nonneg _) (norm_nonneg _)).mp h2
```

The same lemma applies to $2P-1$ once $(2P-1)^2=1$ and its symmetry are checked.

```lean
/-- For a Hermitian projector `P`, the reflection `2 P - 1` preserves the norm of every state. -/
theorem norm_reflection {P : F →ₗ[ℂ] F} (hP : ∀ x, P (P x) = P x) (sP : P.IsSymmetric) (x : F) :
    ‖(2 : ℂ) • P x - x‖ = ‖x‖ := by
  refine norm_involution (B := (2 : ℂ) • P - LinearMap.id) (fun y => ?_) (fun y z => ?_) x
  · simp only [LinearMap.sub_apply, LinearMap.smul_apply, LinearMap.id_apply, map_sub,
      map_smul, hP]
    module
  · have h2 : (starRingEnd ℂ) 2 = 2 := Complex.ext (by simp) (by simp)
    simp [inner_sub_left, inner_sub_right, inner_smul_left, inner_smul_right, sP y z, h2]
```

The bound then follows the triangle inequality above: `hk` is the rearranged eigenvalue equation, `ht` the inequality, and the last line cancels $\|\psi\|>0$.

```lean
/-- For a Hermitian projector `P` and a Hermitian involution `B`, no eigenvalue `E` of `H` lies
closer to `2 V₁` than `2 |V₁| - |V₂|`. -/
theorem spectral_gap {P B : F →ₗ[ℂ] F} (hP : ∀ x, P (P x) = P x) (sP : P.IsSymmetric)
    (hB : ∀ x, B (B x) = x) (sB : B.IsSymmetric) {V₁ V₂ : ℝ} {E : ℂ}
    (h : HasEigenvalue (hamiltonian P B V₁ V₂) E) :
    2 * |V₁| - |V₂| ≤ ‖E - 2 * V₁‖ := by
  obtain ⟨ψ, hv⟩ := h.exists_hasEigenvector
  have hψ : (4 * (V₁ : ℂ)) • P ψ + (V₂ : ℂ) • B ψ = E • ψ := hv.apply_eq_smul
  -- measured from `2 V₁`, the Hamiltonian is a sum of two scaled reflections
  have hk : (2 * (V₁ : ℂ)) • ((2 : ℂ) • P ψ - ψ) = (E - 2 * V₁) • ψ - (V₂ : ℂ) • B ψ := by
    linear_combination (norm := module) hψ
  have n₁ : ‖2 * (V₁ : ℂ)‖ = 2 * |V₁| := by simp
  have n₂ : ‖(V₂ : ℂ)‖ = |V₂| := by simp
  have ht := norm_sub_le ((E - 2 * V₁) • ψ) ((V₂ : ℂ) • B ψ)
  rw [← hk] at ht
  simp only [norm_smul, norm_reflection hP sP, norm_involution hB sB, n₁, n₂] at ht
  have hm : (2 * |V₁| - |V₂|) * ‖ψ‖ ≤ ‖E - 2 * V₁‖ * ‖ψ‖ := by linarith
  exact le_of_mul_le_mul_right hm (norm_pos_iff.mpr hv.2)
```

Q: So this is the semiconductor gap?

A: No. The bound excludes an interval only when $|V_2|<2|V_1|$. At $V_2=0$ the levels are $4V_1$ for the symmetric, s-like combination and $0$ for the three p-like ones, and the interval around $2V_1$ separates those two groups. With $V_1<0$ the s-like group lies lower, but it holds only two of the four valence electrons per atom of a solid such as silicon, so this interval does not separate filled from empty levels. When bond coupling dominates, $|V_2|\ge2|V_1|$, this inequality says nothing. Isolating $V_2B\psi$ instead of $2V_1(2P-1)\psi$ in the same argument gives $|E-2V_1|\ge|V_2|-2|V_1|$, which for $|V_2|>2|V_1|$ separates bonding from antibonding levels; that version is not formalised here. Both bounds concern eigenvalues only. For a crystal, read them on a finite periodic cell or at fixed Bloch vector, since extended Bloch states are not normalisable vectors of an infinite lattice space.

Q: Can I get the energies from $\mu$?

A: Yes, when $\mu^2\neq1$. Every $\mu$ is real here, because $\mu\|\varphi\|^2=\langle\varphi,PB\varphi\rangle=\langle\varphi,B\varphi\rangle$ and $B$ is Hermitian; the formal statement simply takes $\mu$ real. Also $|\mu|\le1$: write $2PB\varphi=(2P-1)B\varphi+B\varphi$ and take norms, which gives $2|\mu|\,\|\varphi\|\le2\|\varphi\|$.

```lean
/-- For a Hermitian projector `P` and a Hermitian involution `B`, every eigenvalue of `P B` on
the range of `P` has modulus at most one. -/
theorem bondOnRange_eigenvalue_le_one {P B : F →ₗ[ℂ] F} (hP : ∀ x, P (P x) = P x)
    (sP : P.IsSymmetric) (hB : ∀ x, B (B x) = x) (sB : B.IsSymmetric) {μ : ℂ}
    (h : HasEigenvalue (bondOnRange P B) μ) : ‖μ‖ ≤ 1 := by
  obtain ⟨φ, h0, -, hμ⟩ := (bondOnRange_eigenvalue_iff hP μ).mp h
  have ht := norm_add_le ((2 : ℂ) • P (B φ) - B φ) (B φ)
  rw [sub_add_cancel, norm_reflection hP sP, norm_involution hB sB, hμ, norm_smul,
    norm_smul, Complex.norm_ofNat] at ht
  have hm : ‖μ‖ * ‖φ‖ ≤ 1 * ‖φ‖ := by linarith
  exact le_of_mul_le_mul_right hm (norm_pos_iff.mpr h0)
```

Solving the quadratic for $E$ gives
$$E=2V_1+s\sqrt{4V_1^2+V_2^2+4V_1V_2\mu},\qquad s=\pm1.$$
The radicand equals $(2V_1\mu+V_2)^2+4V_1^2(1-\mu^2)$, so it is nonnegative; this is the content of `hr`. If $E^2=V_2^2$, the quadratic reduces to $E=-V_2\mu$, hence $\mu^2=1$, which is excluded. The equivalence therefore applies. In the code, `hq` is the quadratic and `hE` the exclusion.

```lean
/-- Let `P` be a Hermitian projector, `B` a Hermitian involution, and `V₁`, `V₂` nonzero. Each real
eigenvalue `μ` of `P B` on the range of `P` with `μ² ≠ 1` gives the two eigenvalues
`2 V₁ ± √(4 V₁² + V₂² + 4 V₁ V₂ μ)` of `H`, the sign being `s`. -/
theorem band_energies {P B : F →ₗ[ℂ] F} (hP : ∀ x, P (P x) = P x) (sP : P.IsSymmetric)
    (hB : ∀ x, B (B x) = x) (sB : B.IsSymmetric) {V₁ V₂ μ s : ℝ} (h₁ : V₁ ≠ 0) (h₂ : V₂ ≠ 0)
    (h : HasEigenvalue (bondOnRange P B) (μ : ℂ)) (hμ : μ ^ 2 ≠ 1) (hs : s ^ 2 = 1) :
    HasEigenvalue (hamiltonian P B V₁ V₂)
      ((2 * V₁ + s * √(4 * V₁ ^ 2 + V₂ ^ 2 + 4 * V₁ * V₂ * μ) : ℝ) : ℂ) := by
  have hle : |μ| ≤ 1 := by simpa using bondOnRange_eigenvalue_le_one hP sP hB sB h
  have hsq : μ ^ 2 ≤ 1 := (sq_le_one_iff_abs_le_one μ).mpr hle
  have hr : 0 ≤ 4 * V₁ ^ 2 + V₂ ^ 2 + 4 * V₁ * V₂ * μ := by
    nlinarith [sq_nonneg (2 * V₁ * μ + V₂), mul_nonneg (sq_nonneg V₁) (sub_nonneg.mpr hsq)]
  have hroot := Real.sq_sqrt hr
  set r := √(4 * V₁ ^ 2 + V₂ ^ 2 + 4 * V₁ * V₂ * μ)
  obtain ⟨E, hEdef⟩ : ∃ E, E = 2 * V₁ + s * r := ⟨_, rfl⟩
  rw [← hEdef]
  have hq : E ^ 2 - 4 * V₁ * E - V₂ ^ 2 = μ * (4 * V₁ * V₂) := by
    rw [hEdef]
    linear_combination r ^ 2 * hs + hroot
  -- the excluded energies `± V₂` would force `μ² = 1`
  have hE : E ^ 2 ≠ V₂ ^ 2 := by
    intro he
    have hz : V₁ * (E + V₂ * μ) = 0 := by linear_combination (he - hq) / 4
    have hz' : E + V₂ * μ = 0 := (mul_eq_zero.mp hz).resolve_left h₁
    have hm : V₂ ^ 2 * (μ ^ 2 - 1) = 0 := by
      linear_combination he - (E - V₂ * μ) * hz'
    exact hμ (sub_eq_zero.mp ((mul_eq_zero.mp hm).resolve_left (pow_ne_zero 2 h₂)))
  rw [eigenvalue_iff hP hB h₁ h₂ (by exact_mod_cast hE)]
  have hval : ((E : ℂ) ^ 2 - 4 * V₁ * E - V₂ ^ 2) / (4 * V₁ * V₂) = (μ : ℂ) := by
    rw [div_eq_iff (by exact_mod_cast mul_ne_zero (mul_ne_zero four_ne_zero h₁) h₂)]
    exact_mod_cast hq
  rwa [hval]
```

At $\mu=1$ one of the two energies may be missing. On $\mathbb C$ with $P=B=1$ and $V_1=V_2=1$, the formula offers $5$ and $-1$, but $H=5$.

Q: Is the bound ever reached?

A: Yes, if $0\le V_2\le2V_1$ and some nonzero $\varphi$ has $P\varphi=\varphi$ and $B\varphi=-\varphi$. Then $H\varphi=(4V_1-V_2)\varphi$, at distance $2V_1-V_2$ from $2V_1$. In a finite periodic diamond cell whose bonds join only opposite sublattices, such a state has amplitude $1$ on every hybrid of one sublattice and $-1$ on every hybrid of the other. The theorem takes the state as given. For sp³ hybrids whose positive lobes point along the bonds, both couplings are usually negative; if $|V_2|\le2|V_1|$, the theorem then applies to $-H$, whose couplings are $-V_1$ and $-V_2$.

```lean
/-- If `0 ≤ V₂ ≤ 2 V₁` and a nonzero state satisfies `P φ = φ` and `B φ = -φ`, then `4 V₁ - V₂` is
an eigenvalue of `H`, at distance exactly `2 |V₁| - |V₂|` from `2 V₁`. -/
theorem gap_edge_attained {P B : F →ₗ[ℂ] F} {φ : F} (h0 : φ ≠ 0) (hP : P φ = φ)
    (hB : B φ = -φ) {V₁ V₂ : ℝ} (h₂ : 0 ≤ V₂) (h₁ : V₂ ≤ 2 * V₁) :
    HasEigenvalue (hamiltonian P B V₁ V₂) (4 * V₁ - V₂ : ℂ) ∧
      |(4 * V₁ - V₂) - 2 * V₁| = 2 * |V₁| - |V₂| := by
  constructor
  · refine hasEigenvalue_of_hasEigenvector (x := φ) ⟨mem_eigenspace_iff.mpr ?_, h0⟩
    change (4 * (V₁ : ℂ)) • P φ + (V₂ : ℂ) • B φ = _
    rw [hP, hB]
    module
  · rw [abs_of_nonneg h₂, abs_of_nonneg (by linarith : 0 ≤ V₁), abs_of_nonneg (by linarith)]
    ring
```

Q: Give me a case I can compute, with $P$ and $B$ not commuting.

A: Take two orbitals. $P$ keeps the first amplitude.

```lean
/-- The projector onto the first of two orbitals. -/
def firstOrbital : EuclideanSpace ℂ (Fin 2) →ₗ[ℂ] EuclideanSpace ℂ (Fin 2) where
  toFun x := !₂[x 0, 0]
  map_add' x y := by ext i; fin_cases i <;> simp
  map_smul' c x := by ext i; fin_cases i <;> simp
```

$B$ exchanges the two.

```lean
/-- The exchange of two orbitals. -/
def orbitalSwap : EuclideanSpace ℂ (Fin 2) →ₗ[ℂ] EuclideanSpace ℂ (Fin 2) where
  toFun x := !₂[x 1, x 0]
  map_add' x y := by ext i; fin_cases i <;> simp
  map_smul' c x := by ext i; fin_cases i <;> simp
```

With $V_1=2$ and $V_2=3$,
$$H=\begin{pmatrix}8&3\\3&0\end{pmatrix}.$$
The range of $P$ is spanned by $(1,0)$, and $PB(1,0)=P(0,1)=0$, so $\mu=0$. The formula gives $E=4\pm\sqrt{16+9}$, that is $9$ and $-1$, in agreement with trace $8$ and determinant $-9$. For $E=9$, the reconstructed vector $E\varphi+V_2B\varphi$ is $(9,3)$, or $(3,1)/\sqrt{10}$ when normalised. Both levels lie at distance $5$ from $2V_1=4$, and the bound requires at least $1$.

The last theorem confirms that this pair satisfies the assumptions on $P$ and $B$. It compares $PB$ with $BP$ on $(1,0)$: the first gives zero, the second $(0,1)$.

```lean
/-- The projector onto the first orbital and the exchange of the two orbitals are a Hermitian
projector and a Hermitian involution, and they do not commute. -/
theorem projector_involution_witness :
    (∀ x, firstOrbital (firstOrbital x) = firstOrbital x) ∧ firstOrbital.IsSymmetric ∧
    (∀ x, orbitalSwap (orbitalSwap x) = x) ∧ orbitalSwap.IsSymmetric ∧
    firstOrbital (orbitalSwap !₂[1, 0]) ≠ orbitalSwap (firstOrbital !₂[1, 0]) := by
  refine ⟨fun x => ?_, fun x y => ?_, fun x => ?_, fun x y => ?_, fun h => ?_⟩
  · ext i; fin_cases i <;> simp [firstOrbital]
  · simp [firstOrbital, PiLp.inner_apply, Fin.sum_univ_two]
  · ext i; fin_cases i <;> simp [orbitalSwap]
  · simp [orbitalSwap, PiLp.inner_apply, Fin.sum_univ_two, add_comm]
  · have h1 := congrArg (fun v : EuclideanSpace ℂ (Fin 2) => v 1) h
    simp [firstOrbital, orbitalSwap] at h1

end

end TetrahedralTightBinding
```

```lean
#print axioms TetrahedralTightBinding.spectral_gap
#print axioms TetrahedralTightBinding.bondOnRange_eigenvalue_le_one
#print axioms TetrahedralTightBinding.band_energies
#print axioms TetrahedralTightBinding.gap_edge_attained
```

```
'TetrahedralTightBinding.spectral_gap' depends on axioms: [propext, Classical.choice, Quot.sound]
'TetrahedralTightBinding.bondOnRange_eigenvalue_le_one' depends on axioms: [propext, Classical.choice, Quot.sound]
'TetrahedralTightBinding.band_energies' depends on axioms: [propext, Classical.choice, Quot.sound]
'TetrahedralTightBinding.gap_edge_attained' depends on axioms: [propext, Classical.choice, Quot.sound]
```
